import Mathlib

/-!
# Nuclear magnetic shielding of the Dirac hydrogen-like ion: algebra of the closed form

A 1s Dirac electron is bound to a fixed point nucleus of charge Ze, whose point dipole is parallel to a weak uniform magnetic field B (ħ=m=c=1). With α the fine-structure constant, zt = Zα, gm = √(1−zt²), lam = zt/(1+gm) and rho = gm+1/2; the model requires 1/2 < gm < 1.

The field-induced change of the state has s (κ=−1) and d (κ=2) channels. At radius r, the s channel's upper and lower radial functions are the ground state's multiplied by (eB/3)·us and (eB/3)·vs, respectively.

The nuclear shielding constant is σ = α(4·IsF+2·IdF)/9, where IsF and IdF are the channels' radial integrals for the coupling to the dipole. Stot is σ divided by Lamb's value α²Z/3; Ss and Sd are its s and d parts. The expressions for us, vs, IsF and IdF are taken as given.
-/

open Real

namespace NuclearMagneticShieldingOfTheDirac

/-- The ratio lam = zt/(1 + gm) of the lower to the upper radial function of the ground state satisfies lam + 1/lam = 2/zt. -/
theorem component_ratio_add_reciprocal (gm zt lam : ℝ) (hgm : 0 < gm) (hne : lam ≠ 0) (hne1 : zt ≠ 0) (ezt : zt = √(1 - gm ^ 2))
    (elam : lam = zt / (1 + gm)) :
    lam + 1 / lam = 2 / zt := by
  subst elam ezt
  grind

/-- The s-channel factors us = rho − lam·(gm + 3/2)·r and vs = us + r/zt add up to 2·gm + 1 + (2·gm² + gm − 2)·r/zt. -/
theorem s_channel_factors_sum (r gm zt lam rho us vs : ℝ) (hr : 0 < r) (hgm : 0 < gm) (hne : zt ≠ 0)
    (ezt : zt = √(1 - gm ^ 2)) (elam : lam = zt / (1 + gm)) (erho : rho = gm + 1 / 2)
    (eus : us = rho - lam * (gm + 3 / 2) * r) (evs : vs = us + r / zt) :
    us + vs = 2 * gm + 1 + (2 * gm ^ 2 + gm - 2) * r / zt := by
  subst evs eus erho elam ezt
  grind

/-- The polynomial 2(2·gm + 1)(1 − gm²) + (2·gm² + gm − 2)(2·gm − 1), which arises as the numerator of the s-channel integral, equals 4 − gm − 2·gm². -/
theorem s_channel_integral_numerator (gm : ℝ) (hgm : 0 < gm) :
    2 * (2 * gm + 1) * (1 - gm ^ 2) + (2 * gm ^ 2 + gm - 2) * (2 * gm - 1) = 4 - gm - 2 * gm ^ 2 := by
  ring

/-- With the given expressions for the two radial integrals, the ratio (4·IsF + 2·IdF)/(3·zt) of the shielding to Lamb's value equals Sd + Ss. Here Sd = (2/3)(2 + gm)/(3(1 + gm)) and Ss = (4/3)(1 − gm/2 + (1 − gm²))/(gm(2·gm − 1)). -/
theorem shielding_ratio_closed_form (gm zt IdF IsF Sd Ss Stot : ℝ) (hgm : 0 < gm) (hne : 2 * gm * (2 * gm - 1) ≠ 0)
    (hne1 : gm * (2 * gm - 1) ≠ 0) (hne2 : 3 * zt ≠ 0) (ezt : zt = √(1 - gm ^ 2))
    (eIdF : IdF = zt * (2 + gm) / (3 * (1 + gm)))
    (eIsF : IsF = zt * (4 - gm - 2 * gm ^ 2) / (2 * gm * (2 * gm - 1)))
    (eSd : Sd = 2 / 3 * (2 + gm) / (3 * (1 + gm)))
    (eSs : Ss = 2 / 3 * 2 * (1 - gm / 2 + (1 - gm ^ 2)) / (gm * (2 * gm - 1)))
    (eStot : Stot = Sd + Ss) :
    (4 * IsF + 2 * IdF) / (3 * zt) = Stot := by
  subst eStot eSs eSd eIsF eIdF ezt
  grind

/-- The closed form Stot = Sd + Ss has the partial fraction decomposition −4/9 + 2/(9(1 + gm)) − 8/(3·gm) + 4/(2·gm − 1). -/
theorem shielding_ratio_partial_fractions (gm Sd Ss Stot : ℝ) (hgm : 0 < gm) (hne : gm * (2 * gm - 1) ≠ 0) (hne1 : 2 * gm - 1 ≠ 0)
    (eSd : Sd = 2 / 3 * (2 + gm) / (3 * (1 + gm)))
    (eSs : Ss = 2 / 3 * 2 * (1 - gm / 2 + (1 - gm ^ 2)) / (gm * (2 * gm - 1)))
    (eStot : Stot = Sd + Ss) :
    Stot = (-4) / 9 + 2 / (9 * (1 + gm)) - 8 / (3 * gm) + 4 / (2 * gm - 1) := by
  subst eStot eSs eSd
  field_simp
  ring

/-- The contribution (4/3)·rho·⟨1/r²⟩ of the constant term of us and vs to Stot, with the ground-state average ⟨1/r²⟩ taken as 2·zt²/(gm(2·gm − 1)), equals 4(2·gm + 1)·zt²/(3·gm(2·gm − 1)). -/
theorem s_channel_constant_term_contribution (gm rho zt : ℝ) (hgm : 0 < gm) (hne : gm * (2 * gm - 1) ≠ 0)
    (hne1 : 3 * gm * (2 * gm - 1) ≠ 0) (erho : rho = gm + 1 / 2) (ezt : zt = √(1 - gm ^ 2)) :
    4 / 3 * rho * 2 * zt ^ 2 / (gm * (2 * gm - 1)) = 4 * (2 * gm + 1) * zt ^ 2 / (3 * gm * (2 * gm - 1)) := by
  subst ezt erho
  field_simp

end NuclearMagneticShieldingOfTheDirac
